import Mathlib

/-!
# Pump-down of a chamber with adsorbed water on its wall

A pump of constant speed q removes water vapour from a chamber whose wall, of area a with n sites per unit area, holds adsorbed water. The vapour is an ideal gas of negligible amount, and desorption depends only on coverage and temperature. Coverage is (w/d)·ln(b·P), with P the equilibrium pressure, w = kT, d the fall in adsorption energy from empty to full layer and b a constant. g is P at time tt = 0, and Ks = q·d/(a·n·w²). The gas pressure is pq in quasi-equilibrium, ps for constant sticking probability, and pg at equilibrium pressure G. r is the sticking probability, cs a quarter of the mean molecular speed, and u = q/(a·r·cs). Sticking proportional to the empty fraction of sites is sx at x = ln(g/P), with sg its value on an empty wall, f the initial empty fraction and l = d/w.
-/

open Real

namespace PumpDownOfAChamberWith

/-- If the gas pressure follows 1/pq = 1/g + Ks·tt and the layer is in equilibrium with it, the number of adsorbed molecules changes at a rate equal to minus the pumped flow. -/
theorem quasi_equilibrium_pressure_satisfies_wall_balance (w a n d q b g tt Ks pq : ℝ) (hw : 0 < w) (ha : 0 < a) (hn : 0 < n) (hd : 0 < d)
    (hq : 0 < q) (hb : 0 < b) (hg : 0 < g) (htt : 0 < tt)
    (eKs : Ks = q * d / (a * n * w ^ 2)) (epq : pq = 1 / (1 / g + Ks * tt)) :
    a * n * (w / d) * deriv (fun tt ↦ log (b * (1 / (1 / g + q * d / (a * n * w ^ 2) * tt)))) tt = (-q) * pq / w := by
  subst epq eKs
  have hder : HasDerivAt (fun tt ↦ log (b * (1 / (1 / g + q * d / (a * n * w ^ 2) * tt)))) _ tt :=
    (((hasDerivAt_const _ 1).fun_div (((hasDerivAt_id' _).const_mul (q * d / (a * n * w ^ 2))).const_add (1 / g)) (by positivity)).const_mul b).log (by positivity)
  rw [hder.deriv]
  field_simp
  ring

/-- At the gas pressure pg = G/(1 + q/(a·r·cs)), the net flow of molecules from the wall equals the flow into the pump. -/
theorem net_desorption_equals_pumped_flow (w a q r cs G pg : ℝ) (hw : 0 < w) (ha : 0 < a) (hq : 0 < q) (hr : 0 < r) (hcs : 0 < cs)
    (hG : 0 < G) (epg : pg = G / (1 + q / (a * r * cs))) :
    a * r * cs * (G - pg) / w = q * pg / w := by
  subst epg
  field_simp
  ring

/-- If the gas pressure follows 1/ps = (1 + u)/g + Ks·tt and the layer's equilibrium pressure is always 1 + u times as large, the number of adsorbed molecules changes at a rate equal to minus the pumped flow. -/
theorem constant_sticking_pressure_satisfies_wall_balance (w a n d q b g u tt Ks ps : ℝ) (hw : 0 < w) (ha : 0 < a) (hn : 0 < n) (hd : 0 < d)
    (hq : 0 < q) (hb : 0 < b) (hg : 0 < g) (hu : 0 < u) (htt : 0 < tt)
    (eKs : Ks = q * d / (a * n * w ^ 2)) (eps : ps = 1 / ((1 + u) / g + Ks * tt)) :
    a * n * (w / d) * deriv (fun tt ↦ log (b * (1 + u) * (1 / ((1 + u) / g + q * d / (a * n * w ^ 2) * tt)))) tt = (-q) * ps / w := by
  subst eps eKs
  have hder : HasDerivAt (fun tt ↦ log (b * (1 + u) * (1 / ((1 + u) / g + q * d / (a * n * w ^ 2) * tt)))) _ tt :=
    (((hasDerivAt_const _ 1).fun_div (((hasDerivAt_id' _).const_mul (q * d / (a * n * w ^ 2))).const_add ((1 + u) / g)) (by positivity)).const_mul (b * (1 + u))).log (by positivity)
  rw [hder.deriv]
  field_simp
  ring

/-- For a sticking probability sx = sg·(f + x/l), the derivative of exp(x)/sx with respect to x is exp(x)/sx − (sg/l)·exp(x)/sx². -/
theorem deriv_exp_div_coverage_dependent_sticking (x sg f l sx : ℝ) (hx : 0 < x) (hsg : 0 < sg) (hf : 0 < f) (hl : 0 < l)
    (esx : sx = sg * (f + x / l)) :
    deriv (fun x ↦ exp x / (sg * (f + x / l))) x = exp x / sx - sg / l * exp x / sx ^ 2 := by
  subst esx
  have hder : HasDerivAt (fun x ↦ exp x / (sg * (f + x / l))) _ x :=
    (hasDerivAt_id' _).exp.fun_div ((((hasDerivAt_id' _).div_const l).const_add f).const_mul sg) (by positivity)
  rw [hder.deriv]
  field_simp

end PumpDownOfAChamberWith
